import Mathlib

/-!
# Avalanche breakdown and gain in a silicon p⁺n junction

An abrupt silicon p⁺n junction with uniform donor density Nd and permittivity ε is treated in the depletion approximation. Electrons and holes share the ionisation coefficient α = C·E⁷, with E the field magnitude. The gain is M = 1/(1 − I), where I is the integral of α over the depleted layer; breakdown occurs at I = 1.

If the n layer ends on an n⁺ contact and is fully depleted at breakdown, the fields at the junction and at the contact are u·E₀ and w·E₀. Here E₀ is the peak breakdown field of an unlimited layer with the same doping. The breakdown condition reads u⁸ = 1 + w⁸.

For an unlimited layer, I = z·Nd³ with z = 2C(q/ε)³V⁴, where q is the elementary charge and V the total potential drop. Fixed z thus corresponds to fixed voltage.
-/

open Real

namespace AvalancheBreakdownAndGainInA

/-- For a positive relative contact field w, the quantity (1 + w²)⁴ exceeds 1 + w⁸, the value of u⁸ at breakdown, by 4w² + 6w⁴ + 4w⁶. -/
theorem contact_field_polynomial_difference (w : ℝ) (hw : 0 < w) :
    (1 + w ^ 2) ^ 4 - (1 + w ^ 8) = 4 * w ^ 2 + 6 * w ^ 4 + 4 * w ^ 6 := by
  ring

/-- At fixed voltage, the gain M = 1/(1 − z·Nd³) has the relative sensitivity to doping (Nd/M)·dM/dNd = 3(M − 1), for positive Nd and z with z·Nd³ ≠ 1. -/
theorem gain_log_derivative_in_doping_at_fixed_voltage (Nd z : ℝ) (hNd : 0 < Nd) (hz : 0 < z) (hne : 1 - z * Nd ^ 3 ≠ 0) :
    Nd * deriv (fun Nd ↦ 1 / (1 - z * Nd ^ 3)) Nd * (1 - z * Nd ^ 3) = 3 * (1 / (1 - z * Nd ^ 3) - 1) := by
  have hder : HasDerivAt (fun Nd ↦ 1 / (1 - z * Nd ^ 3)) _ Nd :=
    (hasDerivAt_const _ 1).fun_div ((((hasDerivAt_id' _).fun_pow 3).const_mul z).const_sub 1) hne
  rw [hder.deriv]
  grind

end AvalancheBreakdownAndGainInA
